import Mathlib

/-!
# Escape from a double well driven by Ornstein–Uhlenbeck noise: identities for the path action

An overdamped particle in a double-well potential U obeys ẋ = −f(x)+ξ, where f=U′ and ξ is weak Ornstein–Uhlenbeck noise of correlation time τ. Dots denote time derivatives, primes x-derivatives. The escape exponent is set by the least action ¼∫(ξ+τξ̇)²dt of paths from well to barrier top. For small τ, the optimal velocity is assumed to be ẋ = f+τ²w+O(τ⁴). After integration by parts, the action's τ⁴ coefficient is ∫[w²/(4f) − wff″]dx.

In the first theorem, fmx is the slope f(x) at any uphill point, p1 is w(x), and p2 is f″(x). In the second, tc is τ, p1 is ξ, and p2 is ξ̇. In the third, tt is dimensionless time and xpath is the position at that time in the quartic well U = x⁴/4−x²/2.
-/

open Real

namespace EscapeFromADoubleWellDriven

/-- Where the slope f is positive, the integrand w²/(4f) − wff″ of the action's τ⁴ coefficient equals (w − 2f²f″)²/(4f) − f³f″². -/
theorem fourth_order_action_integrand_completed_square (fmx p1 p2 : ℝ) (hfmx : 0 < fmx) :
    p1 ^ 2 / (4 * fmx) - p1 * fmx * p2 = (p1 - 2 * fmx ^ 2 * p2) ^ 2 / (4 * fmx) - fmx ^ 3 * p2 ^ 2 := by
  field_simp
  ring

/-- For a positive correlation time τ, the square (ξ + τξ̇)² in the action equals (τξ̇ − ξ)² + 4τξξ̇. -/
theorem action_integrand_eq_reversed_square_plus_cross_term (tc p1 p2 : ℝ) (htc : 0 < tc) :
    (p1 + tc * p2) ^ 2 = (tc * p2 - p1) ^ 2 + 4 * tc * p1 * p2 := by
  ring

/-- The path x(t) = −1/√(1 + exp(2t)) satisfies ẋ = x³ − x. This is ẋ = f(x), the equation of noise-free descent run backwards in time, for the quartic well. -/
theorem quartic_well_path_solves_time_reversed_descent (tt xpath : ℝ) (expath : xpath = (-1) / √(1 + exp (2 * tt))) :
    deriv (fun tt ↦ (-1) / √(1 + exp (2 * tt))) tt = xpath ^ 3 - xpath := by
  subst expath
  have hder : HasDerivAt (fun tt ↦ (-1) / √(1 + exp (2 * tt))) _ tt :=
    (hasDerivAt_const _ (-1)).fun_div ((((hasDerivAt_id' _).const_mul 2).exp.const_add 1).sqrt (by positivity)) (by positivity)
  rw [hder.deriv]
  field_simp
  rw [Real.sq_sqrt (by positivity)]
  ring

end EscapeFromADoubleWellDriven
